import Mathlib

/-!
# Surface tension as excess grand potential, with a GaAs(001) slab model

First, a planar interface separates two phases of one component, with volumes V1, V2, number densities n1, n2, pressure p and chemical potential m. Fr is the total free energy, N the particle number; the bulk free energy densities are −p + m·n1 and −p + m·n2.

Then, per surface cell, a GaAs(001) slab in vacuum has a core of L As layers alternating with L + 1 Ga layers. Neighbouring layers share two bonds of energy −b each. Outside each end is a site for one As atom, bound likewise. Now m is the chemical potential of As; bulk equilibrium makes that of Ga −4b − m.

For L = 1, Fr is the slab's free energy, N its mean number of As atoms, and s the number of GaAs pairs that bulk crystal would have between the two dividing surfaces. tt is kT, and d is m + 2b.
-/

open Real

namespace SurfaceTensionAsExcessGrandPotential

/-- The core of L As layers and L + 1 Ga layers contributes 4b + m per cell to the grand potential, whatever the value of L. -/
theorem core_grand_potential_independent_of_thickness (b L m : ℝ) (hb : 0 < b) (hL : 0 < L) :
    (-4) * L * b - (L + 1) * ((-4) * b - m) - L * m = 4 * b + m := by
  ring

/-- For the slab whose core is Ga–As–Ga (L = 1), take the excess free energy per cell and face minus the chemical potentials times the excess numbers of Ga and As. Its derivative with respect to s is zero. -/
theorem deriv_three_layer_slab_surface_tension_wrt_bulk_pairs_eq_zero (b s N m Fr : ℝ) (hb : 0 < b) (hs : 0 < s) (hN : 0 < N) :
    deriv (fun s ↦ (Fr + 4 * b * s) / 2 - ((-4) * b - m) * (2 - s) / 2 - m * (N - s) / 2) s = 0 := by
  have hder : HasDerivAt (fun s ↦ (Fr + 4 * b * s) / 2 - ((-4) * b - m) * (2 - s) / 2 - m * (N - s) / 2) _ s :=
    (((((hasDerivAt_id' _).const_mul (4 * b)).const_add Fr).div_const 2).fun_sub ((((hasDerivAt_id' _).const_sub 2).const_mul ((-4) * b - m)).div_const 2)).fun_sub ((((hasDerivAt_id' _).const_sub N).const_mul m).div_const 2)
  rw [hder.deriv]
  ring

end SurfaceTensionAsExcessGrandPotential
